import Mathlib

/-!
# Spherical Bessel identities for the exchange hole and exchange energy of the electron gas

The unpolarised three-dimensional electron gas of density n is taken as a single Slater determinant of plane waves filling the Fermi sphere of radius k_F. The variable x = k_F·r > 0 is the dimensionless distance from an electron, r being the actual distance. The symbols ja and jb denote the spherical Bessel functions j₀(x) = sin x/x and j₁(x) = sin x/x² − cos x/x.

The exchange hole around an electron has the density −(n/2)·[3j₁(x)/x]². The number of electrons missing within the radius Y/k_F is (6/π)∫ j₁² dx, taken from 0 to Y. The exchange energy per electron, in Hartree atomic units, is −(3k_F/π)∫ (j₁²/x) dx, taken from 0 to ∞. Derivative identities for j₀ and j₁ serve to evaluate these two integrals.
-/

open Real

namespace SphericalBesselIdentitiesForTheExchange

/-- For x > 0, the derivative of the spherical Bessel function j₀ with respect to x is −j₁(x). -/
theorem deriv_j0_eq_neg_j1 (x jb : ℝ) (hx : 0 < x) (ejb : jb = sin x / x ^ 2 - cos x / x) :
    deriv (fun x ↦ sin x / x) x = -jb := by
  subst ejb
  have hder : HasDerivAt (fun x ↦ sin x / x) _ x :=
    (hasDerivAt_id' _).sin.fun_div (hasDerivAt_id' _) (by positivity)
  rw [hder.deriv]
  field_simp
  ring

/-- For x > 0, the derivative of the spherical Bessel function j₁ with respect to x is j₀(x) − 2j₁(x)/x. -/
theorem deriv_j1_eq_j0_sub_two_j1_div_x (x ja jb : ℝ) (hx : 0 < x) (eja : ja = sin x / x) (ejb : jb = sin x / x ^ 2 - cos x / x) :
    deriv (fun x ↦ sin x / x ^ 2 - cos x / x) x = ja - 2 * jb / x := by
  subst ejb eja
  have hder : HasDerivAt (fun x ↦ sin x / x ^ 2 - cos x / x) _ x :=
    ((hasDerivAt_id' _).sin.fun_div ((hasDerivAt_id' _).fun_pow 2) (by positivity)).fun_sub ((hasDerivAt_id' _).cos.fun_div (hasDerivAt_id' _) (by positivity))
  rw [hder.deriv]
  field_simp
  ring

/-- For x > 0, the derivative of j₀² + j₁² with respect to x is −4j₁²/x, which is −4 times the integrand j₁²/x of the exchange energy. -/
theorem deriv_j0_sq_add_j1_sq (x jb : ℝ) (hx : 0 < x) (ejb : jb = sin x / x ^ 2 - cos x / x) :
    deriv (fun x ↦ (sin x / x) ^ 2 + (sin x / x ^ 2 - cos x / x) ^ 2) x = (-4) * jb ^ 2 / x := by
  subst ejb
  have hder : HasDerivAt (fun x ↦ (sin x / x) ^ 2 + (sin x / x ^ 2 - cos x / x) ^ 2) _ x :=
    (((hasDerivAt_id' _).sin.fun_div (hasDerivAt_id' _) (by positivity)).fun_pow 2).fun_add ((((hasDerivAt_id' _).sin.fun_div ((hasDerivAt_id' _).fun_pow 2) (by positivity)).fun_sub ((hasDerivAt_id' _).cos.fun_div (hasDerivAt_id' _) (by positivity))).fun_pow 2)
  rw [hder.deriv]
  grind

/-- For x > 0, the derivative of x·(j₀² + j₁²) with respect to x is j₀² − 3j₁². -/
theorem deriv_x_mul_j0_sq_add_j1_sq (x ja jb : ℝ) (hx : 0 < x) (eja : ja = sin x / x) (ejb : jb = sin x / x ^ 2 - cos x / x) :
    deriv (fun x ↦ x * ((sin x / x) ^ 2 + (sin x / x ^ 2 - cos x / x) ^ 2)) x = ja ^ 2 - 3 * jb ^ 2 := by
  subst ejb eja
  have hder : HasDerivAt (fun x ↦ x * ((sin x / x) ^ 2 + (sin x / x ^ 2 - cos x / x) ^ 2)) _ x :=
    (hasDerivAt_id' _).fun_mul ((((hasDerivAt_id' _).sin.fun_div (hasDerivAt_id' _) (by positivity)).fun_pow 2).fun_add ((((hasDerivAt_id' _).sin.fun_div ((hasDerivAt_id' _).fun_pow 2) (by positivity)).fun_sub ((hasDerivAt_id' _).cos.fun_div (hasDerivAt_id' _) (by positivity))).fun_pow 2))
  rw [hder.deriv]
  grind

end SphericalBesselIdentitiesForTheExchange
